import Mathlib

/-!
# Mixing free energy and nucleation barrier in platinum-containing NiSi

Nickel monosilicide containing platinum reacts with silicon to form NiSi₂. In the monosilicide, n1 moles of Ni and n2 moles of Pt share the metal sites and mix ideally. Their free energy of mixing, divided by RT, is n1 ln(n1/(n1 + n2)) + n2 ln(n2/(n1 + n2)), where R is the gas constant and T the absolute temperature.

The NiSi₂ nucleus contains no platinum, keeps a fixed shape and has no elastic energy. At size r, a length, its volume is b r³ and the net cost of its interfaces is a r². The free energy released per volume of nucleus is g, so the work of forming the nucleus is a r² − b g r³. The critical size is rs = 2a/(3bg).
-/

open Real

namespace MixingFreeEnergyAndNucleationBarrier

/-- The derivative of the free energy of mixing, divided by RT, with respect to the amount of nickel at fixed amount of platinum is the logarithm of the nickel fraction on the metal sites. -/
theorem deriv_mixing_free_energy_eq_log_nickel_fraction (n1 n2 : ℝ) (hn1 : 0 < n1) (hn2 : 0 < n2) :
    deriv (fun n1 ↦ n1 * log (n1 / (n1 + n2)) + n2 * log (n2 / (n1 + n2))) n1 = log (n1 / (n1 + n2)) := by
  have hder : HasDerivAt (fun n1 ↦ n1 * log (n1 / (n1 + n2)) + n2 * log (n2 / (n1 + n2))) _ n1 :=
    ((hasDerivAt_id' _).fun_mul (((hasDerivAt_id' _).fun_div ((hasDerivAt_id' _).add_const n2) (by positivity)).log (by positivity))).fun_add ((((hasDerivAt_const _ n2).fun_div ((hasDerivAt_id' _).add_const n2) (by positivity)).log (by positivity)).const_mul n2)
  rw [hder.deriv]
  field_simp
  ring

/-- At the critical size, the work of forming the nucleus is 4a³/(27b²g²). -/
theorem nucleation_work_at_critical_size (a b g rs : ℝ) (ha : 0 < a) (hb : 0 < b) (hg : 0 < g) (ers : rs = 2 * a / (3 * b * g)) :
    a * rs ^ 2 - b * g * rs ^ 3 = 4 * a ^ 3 / (27 * b ^ 2 * g ^ 2) := by
  subst ers
  field_simp
  ring

end MixingFreeEnergyAndNucleationBarrier
